import Mathlib

/-!
# Interband optical conductivity of a Weyl node: driving field and golden-rule prefactor

Independent electrons near an untilted, gapless Weyl node absorb light from a uniform electric field E0·cos(w·t) along x, represented by the vector potential −(E0/w)·sin(w·t). Here t is time, w the angular frequency, E0 the field amplitude, vx the cone's velocity along x, ee the elementary charge (the electron has charge −ee) and hb the reduced Planck constant ħ. All are taken positive.

In linear response, Fermi's golden rule gives the interband transition rate as (2π/hb)·(ee·vx·E0/(2w))² times a squared Pauli matrix element and an energy-conserving delta function. Each upward transition absorbs the energy hb·w, and the absorbed power per volume equals Re σₓₓ·E0²/2, where σₓₓ is the optical conductivity along x. The theorems check two steps toward Re σₓₓ: the choice of vector potential and the prefactor of the momentum integral.
-/

open Real

namespace InterbandOpticalConductivityOfAWeyl

/-- Minus the time derivative of the vector potential −(E0/w)·sin(w·t) equals the electric field E0·cos(w·t), at any time t > 0. -/
theorem vector_potential_gives_cosine_field (t w E0 : ℝ) (ht : 0 < t) (hw : 0 < w) (hE0 : 0 < E0) :
    -deriv (fun t ↦ (-(E0 / w)) * sin (w * t)) t = E0 * cos (w * t) := by
  have hder : HasDerivAt (fun t ↦ (-(E0 / w)) * sin (w * t)) _ t :=
    ((hasDerivAt_id' _).const_mul w).sin.const_mul (-(E0 / w))
  rw [hder.deriv]
  field_simp

/-- The photon energy hb·w times the golden-rule factor (2π/hb)·(ee·vx·E0/(2w))², divided by E0²/2, equals π·ee²·vx²/w, the prefactor of the momentum integral for Re σₓₓ of one node. -/
theorem golden_rule_conductivity_prefactor (w vx E0 ee hb : ℝ) (hw : 0 < w) (hvx : 0 < vx) (hE0 : 0 < E0) (hee : 0 < ee)
    (hhb : 0 < hb) :
    hb * w * (2 * π / hb) * (ee * vx * E0 / (2 * w)) ^ 2 / (E0 ^ 2 / 2) = π * ee ^ 2 * vx ^ 2 / w := by
  field_simp

end InterbandOpticalConductivityOfAWeyl
